import Mathlib

/-!
# Surface recombination at the sidewall of a micro-LED mesa

Electrons and holes recombine through surface states at the sidewall of a forward-biased micro-LED mesa. Premises are steady state, Boltzmann statistics and quasi-Fermi levels separated by qV up to the sidewall. Re-emission from the states is dropped except in Usf.

With ni the intrinsic density, u = exp(qV/2kT), and the sidewall densities are ni·a·u for electrons and ni·u/a for holes, so a is the square root of their ratio. The electron and hole capture velocities are vn and vp. The electron occupancy of the states is x as a variable and fs at equal capture of both carriers. S0 is the surface recombination velocity, w = a√(vn/vp), and g = S0/√(vn·vp). Usf is the Shockley–Read–Hall recombination rate per area divided by ni, t and 1/t are the Shockley–Read–Hall electron and hole densities divided by ni, and bb is the dimensionless re-emission term.
-/

open Real

namespace SurfaceRecombinationAtTheSidewallOf

/-- The derivative of the filled-to-empty ratio x/(1 − x) with respect to the occupancy x, divided by that ratio, is 1/(x(1 − x)). -/
theorem log_deriv_filled_to_empty_ratio (x : ℝ) (hx : 0 < x) (hne : x / (1 - x) ≠ 0) (hne1 : 1 - x ≠ 0) (hne2 : x * (1 - x) ≠ 0) :
    deriv (fun x ↦ x / (1 - x)) x / (x / (1 - x)) = 1 / (x * (1 - x)) := by
  have hder : HasDerivAt (fun x ↦ x / (1 - x)) _ x :=
    (hasDerivAt_id' _).fun_div ((hasDerivAt_id' _).const_sub 1) hne1
  rw [hder.deriv]
  field_simp
  ring

/-- At the occupancy fs, the electron capture rate per sidewall area, divided by ni, equals S0·u. -/
theorem electron_capture_rate_eq_s0_mul_u (u a vn vp S0 fs : ℝ) (hu : 0 < u) (ha : 0 < a) (hvn : 0 < vn) (hvp : 0 < vp)
    (eS0 : S0 = 1 / (a / vp + 1 / (a * vn)))
    (efs : fs = vn * a * u / (vn * a * u + vp * u / a)) :
    vn * a * u * (1 - fs) = S0 * u := by
  subst efs eS0
  field_simp
  ring

/-- The scaled surface recombination velocity g = w/(1 + w²) keeps its value when w is replaced by 1/w. -/
theorem scaled_recombination_velocity_inversion_symmetry (w g : ℝ) (hw : 0 < w) (eg : g = w / (1 + w ^ 2)) :
    1 / w / (1 + (1 / w) ^ 2) = g := by
  subst eg
  field_simp
  ring

/-- The Shockley–Read–Hall surface rate Usf, which includes re-emission, equals S0(u² − 1)/(u + bb). -/
theorem surface_rate_with_reemission (u a vn vp t S0 Usf bb : ℝ) (hu : 0 < u) (ha : 0 < a) (hvn : 0 < vn) (hvp : 0 < vp)
    (ht : 0 < t) (eS0 : S0 = 1 / (a / vp + 1 / (a * vn)))
    (eUsf : Usf = (u ^ 2 - 1) / ((a * u + t) / vp + (u / a + 1 / t) / vn))
    (ebb : bb = S0 * (t / vp + 1 / (t * vn))) :
    Usf = S0 * (u ^ 2 - 1) / (u + bb) := by
  subst ebb eUsf eS0
  field_simp
  ring

end SurfaceRecombinationAtTheSidewallOf
